import Mathlib

/-!
# Logarithmic current–voltage slopes of conduction laws in a thin film

A steady electron current I crosses a film of thickness Ls at voltage Vs and temperature T. Conduction laws are compared by g = (Vs/I)·dI/dVs and the intercept g − 2·Vs·dg/dVs of its tangent against √Vs.

Space-charge current is trap-free drift without diffusion: ep is the static permittivity, mob the mobility, x the distance from the injecting electrode. Fowler–Nordheim tunnelling crosses a triangular barrier of height Ph: qq is the elementary charge, hb is ħ, t the energy of motion along x above the Fermi level, Bs = 4√(2·ms)·Ph^(3/2)·Ls/(3·hb·qq), w = 2·Ph·Vs/(3·Bs). The electron mass ms is the metal's in the flux prefactor, otherwise the film's effective mass.

In finite-temperature tunnelling, aa = πkT·Vs/w. In emission, aa is the coefficient of √Vs in the Schottky slope; eta is 1 (uncompensated centres) or 2 (compensated). With an ohmic leak, I = aa·Vs + bb·Vs².
-/

open Real

namespace LogarithmicCurrentVoltageSlopesOfConduction

/-- The phase-space density of states 2/(2π·hb)³, spin included, times the factor 2π·ms from the motion parallel to the interface equals ms/(2π²·hb³), the prefactor of the incident electron flux in the metal. -/
theorem electron_flux_prefactor (hb ms : ℝ) (hhb : 0 < hb) (hms : 0 < ms) :
    2 / (2 * π * hb) ^ 3 * 2 * π * ms = ms / (2 * π ^ 2 * hb ^ 3) := by
  field_simp

/-- For the field F = (3·Vs/(2·Ls))·√(x/Ls), the drift current density ep·mob·F·dF/dx has the Mott–Gurney value (9/8)·ep·mob·Vs²/Ls³ at every x > 0. -/
theorem space_charge_field_gives_mott_gurney_current (x ep Ls Vs mob : ℝ) (hx : 0 < x) (hep : 0 < ep) (hLs : 0 < Ls) (hVs : 0 < Vs)
    (hmob : 0 < mob) :
    ep * mob * (3 * Vs / (2 * Ls) * √(x / Ls)) * deriv (fun x ↦ 3 * Vs / (2 * Ls) * √(x / Ls)) x = 9 / 8 * ep * mob * Vs ^ 2 / Ls ^ 3 := by
  have hder : HasDerivAt (fun x ↦ 3 * Vs / (2 * Ls) * √(x / Ls)) _ x :=
    (((hasDerivAt_id' _).div_const Ls).sqrt (by positivity)).const_mul (3 * Vs / (2 * Ls))
  rw [hder.deriv]
  field_simp
  ring

/-- The Mott–Gurney current density (9/8)·ep·mob·Vs²/Ls³ has logarithmic slope 2 with respect to the voltage. -/
theorem mott_gurney_log_slope_eq_two (ep Ls Vs mob : ℝ) (hep : 0 < ep) (hLs : 0 < Ls) (hVs : 0 < Vs) (hmob : 0 < mob) :
    Vs * deriv (fun Vs ↦ 9 / 8 * ep * mob * Vs ^ 2 / Ls ^ 3) Vs / (9 / 8 * ep * mob * Vs ^ 2 / Ls ^ 3) = 2 := by
  have hder : HasDerivAt (fun Vs ↦ 9 / 8 * ep * mob * Vs ^ 2 / Ls ^ 3) _ Vs :=
    (((hasDerivAt_id' _).fun_pow 2).const_mul (9 / 8 * ep * mob)).div_const (Ls ^ 3)
  rw [hder.deriv]
  field_simp
  ring

/-- The logarithm of the WKB transmission through the triangular barrier, −4√(2·ms)·(Ph − t)^(3/2)·Ls/(3·hb·qq·Vs), has derivative 3·Bs/(2·Ph·Vs) = 1/w with respect to the energy t at the Fermi level t = 0. Here Bs is written out in full. -/
theorem wkb_exponent_energy_derivative_at_fermi_level (qq Ph Ls Vs hb ms : ℝ) (hqq : 0 < qq) (hPh : 0 < Ph) (hLs : 0 < Ls) (hVs : 0 < Vs)
    (hhb : 0 < hb) (hms : 0 < ms) :
    deriv (fun t ↦ (-4) * √(2 * ms) * (√(Ph - t)) ^ 3 * Ls / (3 * hb * qq * Vs)) 0 = 3 * (4 * √(2 * ms) * (√Ph) ^ 3 * Ls / (3 * hb * qq)) / (2 * Ph * Vs) := by
  have hder : HasDerivAt (fun t ↦ (-4) * √(2 * ms) * (√(Ph - t)) ^ 3 * Ls / (3 * hb * qq * Vs)) _ 0 :=
    ((((((hasDerivAt_id' _).const_sub Ph).sqrt (by positivity)).fun_pow 3).const_mul ((-4) * √(2 * ms))).mul_const Ls).div_const (3 * hb * qq * Vs)
  rw [hder.deriv]
  grind

/-- The voltage dependence Vs²·exp(−Bs/Vs) of the zero-temperature Fowler–Nordheim current has logarithmic slope 2 + Bs/Vs. -/
theorem fowler_nordheim_log_slope (Vs Bs : ℝ) (hVs : 0 < Vs) (hBs : 0 < Bs) :
    Vs * deriv (fun Vs ↦ Vs ^ 2 * exp ((-Bs) / Vs)) Vs / (Vs ^ 2 * exp ((-Bs) / Vs)) = 2 + Bs / Vs := by
  have hder : HasDerivAt (fun Vs ↦ Vs ^ 2 * exp ((-Bs) / Vs)) _ Vs :=
    ((hasDerivAt_id' _).fun_pow 2).fun_mul ((hasDerivAt_const _ (-Bs)).fun_div (hasDerivAt_id' _) (by positivity)).exp
  rw [hder.deriv]
  field_simp
  ring

/-- With θ = aa/Vs and sin θ ≠ 0, the Fowler–Nordheim form Vs²·exp(−Bs/Vs) multiplied by the thermal factor θ/sin θ has logarithmic slope 2 + Bs/Vs − (1 − θ·cot θ). -/
theorem fowler_nordheim_log_slope_at_finite_temperature (Vs Bs aa : ℝ) (hVs : 0 < Vs) (hBs : 0 < Bs) (haa : 0 < aa)
    (hne : Vs ^ 2 * exp ((-Bs) / Vs) * (aa / Vs) / sin (aa / Vs) ≠ 0)
    (hne1 : sin (aa / Vs) ≠ 0) :
    Vs * deriv (fun Vs ↦ Vs ^ 2 * exp ((-Bs) / Vs) * (aa / Vs) / sin (aa / Vs)) Vs / (Vs ^ 2 * exp ((-Bs) / Vs) * (aa / Vs) / sin (aa / Vs)) = 2 + Bs / Vs - (1 - aa / Vs * cos (aa / Vs) / sin (aa / Vs)) := by
  have hder : HasDerivAt (fun Vs ↦ Vs ^ 2 * exp ((-Bs) / Vs) * (aa / Vs) / sin (aa / Vs)) _ Vs :=
    ((((hasDerivAt_id' _).fun_pow 2).fun_mul ((hasDerivAt_const _ (-Bs)).fun_div (hasDerivAt_id' _) (by positivity)).exp).fun_mul ((hasDerivAt_const _ aa).fun_div (hasDerivAt_id' _) (by positivity))).fun_div ((hasDerivAt_const _ aa).fun_div (hasDerivAt_id' _) (by positivity)).sin hne1
  rw [hder.deriv]
  field_simp
  ring

/-- The Schottky slope g = aa·√Vs satisfies 2·Vs·dg/dVs = g, so its tangent in the plot against √Vs has intercept 0. -/
theorem schottky_tangent_intercept_eq_zero (Vs aa : ℝ) (hVs : 0 < Vs) (haa : 0 < aa) :
    2 * Vs * deriv (fun Vs ↦ aa * √Vs) Vs = aa * √Vs := by
  have hder : HasDerivAt (fun Vs ↦ aa * √Vs) _ Vs :=
    ((hasDerivAt_id' _).sqrt (by positivity)).const_mul aa
  rw [hder.deriv]
  grind

/-- For the Poole–Frenkel slope g = 1 + eta·aa·√Vs, the tangent intercept g − 2·Vs·dg/dVs equals 1 for any positive eta and aa. -/
theorem poole_frenkel_tangent_intercept_eq_one (Vs aa eta : ℝ) (hVs : 0 < Vs) (haa : 0 < aa) (heta : 0 < eta) :
    1 + eta * aa * √Vs - 2 * Vs * deriv (fun Vs ↦ 1 + eta * aa * √Vs) Vs = 1 := by
  have hder : HasDerivAt (fun Vs ↦ 1 + eta * aa * √Vs) _ Vs :=
    (((hasDerivAt_id' _).sqrt (by positivity)).const_mul (eta * aa)).const_add 1
  rw [hder.deriv]
  grind

/-- For the zero-temperature Fowler–Nordheim slope g = 2 + Bs/Vs, the tangent intercept g − 2·Vs·dg/dVs equals 2 + 3·Bs/Vs. -/
theorem fowler_nordheim_tangent_intercept (Vs Bs : ℝ) (hVs : 0 < Vs) (hBs : 0 < Bs) :
    2 + Bs / Vs - 2 * Vs * deriv (fun Vs ↦ 2 + Bs / Vs) Vs = 2 + 3 * Bs / Vs := by
  have hder : HasDerivAt (fun Vs ↦ 2 + Bs / Vs) _ Vs :=
    ((hasDerivAt_const _ Bs).fun_div (hasDerivAt_id' _) (by positivity)).const_add 2
  rw [hder.deriv]
  field_simp
  ring

/-- An ohmic leak aa·Vs in parallel with a space-charge current bb·Vs², with aa and bb positive, gives a total current with logarithmic slope 1 + bb·Vs/(aa + bb·Vs). -/
theorem log_slope_of_ohmic_leak_parallel_to_space_charge_current (Vs aa bb : ℝ) (hVs : 0 < Vs) (haa : 0 < aa) (hbb : 0 < bb) :
    Vs * deriv (fun Vs ↦ aa * Vs + bb * Vs ^ 2) Vs / (aa * Vs + bb * Vs ^ 2) = 1 + bb * Vs / (aa + bb * Vs) := by
  have hder : HasDerivAt (fun Vs ↦ aa * Vs + bb * Vs ^ 2) _ Vs :=
    ((hasDerivAt_id' _).const_mul aa).fun_add (((hasDerivAt_id' _).fun_pow 2).const_mul bb)
  rw [hder.deriv]
  field_simp
  ring

end LogarithmicCurrentVoltageSlopesOfConduction
